import Mathlib

/-!
# Envelope build-up of an LC oscillator with a cubic active element

A parallel LC tank with capacitance C and loss conductance G is driven by an element drawing the current −av + bv³ at voltage v, with b > 0 and net conductance g = a − G > 0. For weak gain and nonlinearity, averaging over a cycle gives the logistic equation d(A²)/dt = γA²(1 − A²/Aₛ²) for the peak amplitude A; this equation is taken as the premise.

Here t is time, gam is γ = g/C, us is the squared limiting amplitude Aₛ² = 4g/(3b), u0 is the squared seed amplitude A₀², and sol is A² at time t. The solution can be written A = A₀·exp(γt/2)/√(1 + p·w), where p = A₀²/Aₛ² is the expansion parameter for a small seed and w = exp(γt) − 1.
-/

open Real

namespace EnvelopeBuildUpOfAnLc

/-- For positive t, γ, A₀² and Aₛ², the squared amplitude A² = 1/(exp(−γt)/A₀² + (1 − exp(−γt))/Aₛ²) satisfies the logistic equation d(A²)/dt = γA²(1 − A²/Aₛ²). -/
theorem squared_envelope_solves_logistic_equation (t us u0 gam sol : ℝ) (ht : 0 < t) (hus : 0 < us) (hu0 : 0 < u0) (hgam : 0 < gam)
    (hne : exp ((-gam) * t) / u0 + (1 - exp ((-gam) * t)) / us ≠ 0)
    (esol : sol = 1 / (exp ((-gam) * t) / u0 + (1 - exp ((-gam) * t)) / us)) :
    deriv (fun t ↦ 1 / (exp ((-gam) * t) / u0 + (1 - exp ((-gam) * t)) / us)) t = gam * sol * (1 - sol / us) := by
  subst esol
  have hder : HasDerivAt (fun t ↦ 1 / (exp ((-gam) * t) / u0 + (1 - exp ((-gam) * t)) / us)) _ t :=
    (hasDerivAt_const _ 1).fun_div ((((hasDerivAt_id' _).const_mul (-gam)).exp.div_const u0).fun_add ((((hasDerivAt_id' _).const_mul (-gam)).exp.const_sub 1).div_const us)) hne
  rw [hder.deriv]
  grind

/-- For fixed w > 0, the saturation factor 1/√(1 + p·w) of the envelope has the derivative −w/2 with respect to p at p = 0. -/
theorem saturation_factor_first_order_coefficient (w : ℝ) (hw : 0 < w) (hne : √(1 + 0 * w) ≠ 0) :
    deriv (fun p ↦ 1 / √(1 + p * w)) 0 = (-w) / 2 := by
  have hder : HasDerivAt (fun p ↦ 1 / √(1 + p * w)) _ 0 :=
    (hasDerivAt_const _ 1).fun_div ((((hasDerivAt_id' _).mul_const w).const_add 1).sqrt (by positivity)) (by positivity)
  rw [hder.deriv]
  simp
  ring

end EnvelopeBuildUpOfAnLc
